import Mathlib

/-!
# Measurement delay and the apparent time exponent in the reaction–diffusion model

A transistor is stressed for a time tt, and its threshold shift, proportional to the interface trap density N, is read after a stress-free delay td; xi = td/tt. Each trap releases one hydrogen atom, which diffuses into an initially empty half-space as a neutral species of ps atoms. The interface reaction is fast, so under stress N^ps·c₀ is constant, c₀ being the hydrogen concentration at the interface; during the delay c₀ = 0. Under stress N ∝ τⁿ and c₀ ∝ τ^(n−1/2), where τ is the running time. Bs is the beta function value B(n+1/2, 1/2). The fraction of traps surviving the delay is R = (1/Bs)∫₀¹ u^(n−1/2)/√(1+xi−u) du, and w is the integration variable defined by u = (1+xi)/(1+w²). For short delays, ln R ≈ −(2/Bs)√(td/tt). The measured log–log slope exceeds n by d(ln R)/d(ln tt) at fixed td.
-/

open Real

namespace MeasurementDelayAndTheApparentTime

/-- For n = 1/(2(ps+1)) with ps > 0, one has ps·n + n − 1/2 + 1 = 1. That is, the exponent ps·n + n − 1/2 of τ in N^ps·c₀ vanishes. -/
theorem true_exponent_cancels_time_power (ps : ℝ) (hps : 0 < ps) :
    ps * (1 / (2 * (ps + 1))) + 1 / (2 * (ps + 1)) - 1 / 2 + 1 = 1 := by
  field_simp
  ring

/-- Under the substitution u = (1+xi)/(1+w²), the expression 1 + xi − u under the square root in the surviving fraction equals (1+xi)·w²/(1+w²). -/
theorem kernel_radicand_under_substitution (w xi : ℝ) (hw : 0 < w) (hxi : 0 < xi) :
    1 + xi - (1 + xi) / (1 + w ^ 2) = (1 + xi) * w ^ 2 / (1 + w ^ 2) := by
  field_simp
  ring

/-- At fixed delay td, tt times the derivative with respect to tt of −(2/Bs)√(td/tt), the leading short-delay term of ln R, equals √(td/tt)/Bs. -/
theorem leading_order_excess_slope_at_fixed_delay (Bs tt td : ℝ) (hBs : 0 < Bs) (htt : 0 < tt) (htd : 0 < td) :
    tt * deriv (fun tt ↦ (-(2 / Bs)) * √(td / tt)) tt = √(td / tt) / Bs := by
  have hder : HasDerivAt (fun tt ↦ (-(2 / Bs)) * √(td / tt)) _ tt :=
    (((hasDerivAt_const _ td).fun_div (hasDerivAt_id' _) (by positivity)).sqrt (by positivity)).const_mul (-(2 / Bs))
  rw [hder.deriv]
  grind

end MeasurementDelayAndTheApparentTime
